import Mathlib

/-!
# Space charge of a charged oxidant in silicon oxide growth at fixed voltage

A dilute charged oxidant steadily crosses silicon oxide of thickness Xx, with diffusivity Dd and fixed surface concentration C*, and reacts at the silicon with field-independent rate constant kk. The fixed aiding voltage drop is v, in units of thermal energy per oxidant charge. At fractional depth s, the oxidant's potential energy in thermal units is −v·s+lam·w(s). Here lam = (Xx/L)² measures its own space charge, L being the Debye length at C*.

Define gs = v/(1−exp(−v)), the linear-parabolic constant As = 2·Dd·gs·exp(−v)/kk, the transport share ths = 2·Xx/(As+2·Xx), and jj = ths/(1−exp(−v)).

Taken as given are the uniform-field concentration C/C* = jj+(1−jj)·exp(v·s), the first-order correction w(s) = jj·s(1−s)/2 + (1−jj)·(s(exp(v)−1)−exp(v·s)+1)/v², and the first-order growth rate, proportional to 1/(As+2·Xx·(1+lam·wm)). Here wm is the average of w across the oxide with weight exp(−v·s).
-/

open Real

namespace SpaceChargeOfAChargedOxidant

/-- The uniform-field concentration profile C/C*, with jj written out in terms of v, Dd, kk and Xx, equals 1 at the outer surface s = 0. -/
theorem uniform_field_concentration_eq_one_at_surface (v Dd kk Xx : ℝ) (hv : 0 < v) (hDd : 0 < Dd) (hkk : 0 < kk) (hXx : 0 < Xx)
    (hne : 1 - exp (-v) ≠ 0)
    (hne1 : 2 * Dd * (v / (1 - exp (-v))) * exp (-v) / kk + 2 * Xx ≠ 0) :
    2 * Xx / (2 * Dd * (v / (1 - exp (-v))) * exp (-v) / kk + 2 * Xx) / (1 - exp (-v)) + (1 - 2 * Xx / (2 * Dd * (v / (1 - exp (-v))) * exp (-v) / kk + 2 * Xx) / (1 - exp (-v))) * exp (v * 0) = 1 := by
  norm_num

/-- The first-order space-charge correction to the potential energy vanishes at the outer surface, stated as 1 + w(0) = 1. -/
theorem potential_correction_vanishes_at_surface (v jj : ℝ) (hv : 0 < v) (hjj : 0 < jj) :
    1 + (jj * 0 * (1 - 0) / 2 + (1 - jj) * (0 * (exp v - 1) - exp (v * 0) + 1) / v ^ 2) = 1 := by
  norm_num

/-- The first-order space-charge correction to the potential energy vanishes at the silicon interface, stated as 1 + w(1) = 1. -/
theorem potential_correction_vanishes_at_interface (v jj : ℝ) (hv : 0 < v) (hjj : 0 < jj) :
    1 + (jj * 1 * (1 - 1) / 2 + (1 - jj) * (1 * (exp v - 1) - exp (v * 1) + 1) / v ^ 2) = 1 := by
  ring

/-- For a fixed positive wm, the derivative of the growth-rate factor 1/(As + 2·Xx·(1 + lam·wm)) with respect to lam at lam = 0, divided by the uniform-field value 1/(As + 2·Xx), equals −ths·wm. -/
theorem first_order_fractional_change_of_growth_rate (v Dd kk Xx wm gs As ths : ℝ) (hv : 0 < v) (hDd : 0 < Dd) (hkk : 0 < kk) (hXx : 0 < Xx)
    (hwm : 0 < wm) (hne : 1 - exp (-v) ≠ 0) (hne1 : As + 2 * Xx ≠ 0)
    (hne2 : 2 * Dd * (v / (1 - exp (-v))) * exp (-v) / kk + 2 * Xx * (1 + 0 * wm) ≠ 0)
    (egs : gs = v / (1 - exp (-v))) (eAs : As = 2 * Dd * gs * exp (-v) / kk)
    (eths : ths = 2 * Xx / (As + 2 * Xx)) :
    (As + 2 * Xx) * deriv (fun lam ↦ 1 / (2 * Dd * (v / (1 - exp (-v))) * exp (-v) / kk + 2 * Xx * (1 + lam * wm))) 0 = (-ths) * wm := by
  subst eths eAs egs
  have hder : HasDerivAt (fun lam ↦ 1 / (2 * Dd * (v / (1 - exp (-v))) * exp (-v) / kk + 2 * Xx * (1 + lam * wm))) _ 0 :=
    (hasDerivAt_const _ 1).fun_div (((((hasDerivAt_id' _).mul_const wm).const_add 1).const_mul (2 * Xx)).const_add (2 * Dd * (v / (1 - exp (-v))) * exp (-v) / kk)) (by positivity)
  rw [hder.deriv]
  grind

end SpaceChargeOfAChargedOxidant
